import Mathlib

/-!
# Equilibrium and frozen-bath yield of peroxymonosulfuric acid

Sulfuric acid and hydrogen peroxide react in a closed bath: H₂SO₄ + H₂O₂ ⇌ H₂SO₅ + H₂O. The positive initial amounts of sulfuric acid, hydrogen peroxide and water, in moles, are a, p and w. No H₂SO₅ is present initially, and x is the amount formed. Each amount counts protonated and deprotonated forms together, and no other reaction changes these totals. At equilibrium the quotient x(w + x)/((a − x)(p − x)) is taken to equal a positive constant k at the bath temperature. The yield based on peroxide is x/p. The frozen-bath approximation holds acid and water at their initial amounts, replacing a − x by a and w + x by w; its yield is yr = ka/(ka + w). To first order in p, the relative correction to this yield is −p(1/a + 1/w)·yr(1 − yr).
-/

open Real

namespace EquilibriumAndFrozenBathYieldOf

/-- The difference k(a − x)(p − x) − x(w + x) between the two sides of the equilibrium condition, with its denominator cleared, equals the quadratic (k − 1)x² − (k(a + p) + w)x + kap in the amount x of H₂SO₅. -/
theorem cleared_equilibrium_expression_eq_quadratic (a p w k x : ℝ) (ha : 0 < a) (hp : 0 < p) (hw : 0 < w) (hk : 0 < k) (hx : 0 < x) :
    k * (a - x) * (p - x) - x * (w + x) = (k - 1) * x ^ 2 - (k * (a + p) + w) * x + k * a * p := by
  ring

/-- In the frozen bath, one quarter minus the product of the yield yr and the unconverted peroxide fraction 1 − yr equals the square (yr − 1/2)². -/
theorem quarter_sub_frozen_yield_mul_unconverted_eq_square (a w k yr : ℝ) (ha : 0 < a) (hw : 0 < w) (hk : 0 < k) (eyr : yr = k * a / (k * a + w)) :
    1 / 4 - yr * (1 - yr) = (yr - 1 / 2) ^ 2 := by
  subst eyr
  ring

end EquilibriumAndFrozenBathYieldOf
